import Mathlib

/-!
# Bond valence and metal–oxygen bond length in bridging oxo groups

In the bond-valence model a metal–oxygen bond of length x carries the valence exp((p − x)/q). Here p > 0 is the reference length, at which the valence is 1, and q > 0 is the decay length; both are constants of the metal–oxygen pair. A μₙ-oxo group is an oxygen atom with n equivalent bonds to metal atoms and no other bonds. Its bond valences are assumed to add up to 2, so each bond has the length p + q·ln(n/2). Going from n to n + 1 metal atoms, for the same metal–oxygen pair, therefore lengthens each bond by q·ln(1 + 1/n). The first theorem differentiates the valence with respect to x. The second differentiates this lengthening with respect to the bridging number n, treated as a positive real variable. In the theorems, log is the natural logarithm.
-/

open Real

namespace BondValenceAndMetalOxygenBond

/-- The derivative of the bond valence exp((p − x)/q) with respect to the bond length x equals minus the valence divided by the decay length q. -/
theorem deriv_bond_valence_wrt_length (p q x : ℝ) (hp : 0 < p) (hq : 0 < q) (hx : 0 < x) :
    deriv (fun x ↦ exp ((p - x) / q)) x = (-exp ((p - x) / q)) / q := by
  have hder : HasDerivAt (fun x ↦ exp ((p - x) / q)) _ x :=
    (((hasDerivAt_id' _).const_sub p).div_const q).exp
  rw [hder.deriv]
  ring

/-- The bond lengthening q·ln(1 + 1/n) from a μₙ-oxo to a μₙ₊₁-oxo group has the derivative −q/(n(n + 1)) with respect to n, taken as a positive real variable. -/
theorem deriv_bond_lengthening_wrt_bridging_number (q n : ℝ) (hq : 0 < q) (hn : 0 < n) :
    deriv (fun n ↦ q * log (1 + 1 / n)) n = (-q) / (n * (n + 1)) := by
  have hder : HasDerivAt (fun n ↦ q * log (1 + 1 / n)) _ n :=
    ((((hasDerivAt_const _ 1).fun_div (hasDerivAt_id' _) (by positivity)).const_add 1).log (by positivity)).const_mul q
  rw [hder.deriv]
  field_simp
  ring

end BondValenceAndMetalOxygenBond
